import Mathlib

/-!
# The R⁻¹² dispersion energy of two anharmonic oscillators: RPA and hyperpolarisability terms

Two fragments interact without overlap or retardation (atomic units). In the random-phase approximation (RPA), xa and xb are their isolated linear responses, taken as scalars, vv is the interaction, ll its scaling factor and chiAB the cross response.

The fragments are modelled as identical oscillator modes with harmonic dipole matrix elements and levels ε₀=0, εₖ=Ω[k+η(k−1)] for k≥1. The polarisability at imaginary frequency iω is α(iω)=αΩ²/(Ω²+ω²). The dipoles couple through t·μA·μB, with t∝R⁻³ at separation R, so fourth order gives the R⁻¹² energy.

Om is Ω, w is ω, al the static polarisability α, tt is t, uu is u=αt, et the anharmonicity η, and wr is 2+η=ε₂/Ω. With s the middle gap between four ordered imaginary times, yy is y=exp(−2Ωs) and zz is z=exp(−(2+η)Ωs). The model's static second hyperpolarisability is γ=−6ηα²/((2+η)Ω).
-/

open Real

namespace TheRDispersionEnergyOfTwo

/-- For positive scalar responses, interaction and scaling factor, the cross response ll·vv·xa·xb/(1 − ll²·vv²·xa·xb) satisfies the RPA closure equation, provided its denominator is nonzero. -/
theorem cross_response_solves_rpa_closure (xa xb vv ll chiAB : ℝ) (hxa : 0 < xa) (hxb : 0 < xb) (hvv : 0 < vv) (hll : 0 < ll)
    (hne : 1 - ll ^ 2 * vv ^ 2 * xa * xb ≠ 0)
    (echiAB : chiAB = ll * vv * xa * xb / (1 - ll ^ 2 * vv ^ 2 * xa * xb)) :
    chiAB = xa * ll * vv * (xb + xb * ll * vv * chiAB) := by
  subst echiAB
  field_simp
  ring

/-- For one pair of modes, the argument 1 − t²α(iω)² of the RPA logarithm equals [ω² + Ω²(1+u)][ω² + Ω²(1−u)]/(ω² + Ω²)². -/
theorem rpa_log_argument_factorises (w Om uu : ℝ) (hw : 0 < w) (hOm : 0 < Om) (huu : 0 < uu) :
    1 - uu ^ 2 * Om ^ 4 / (Om ^ 2 + w ^ 2) ^ 2 = (w ^ 2 + Om ^ 2 * (1 + uu)) * (w ^ 2 + Om ^ 2 * (1 - uu)) / (w ^ 2 + Om ^ 2) ^ 2 := by
  field_simp
  ring

/-- The factor (1+2z)² − 1 − 2y² of the fourth cumulant of the coupling is the sum of the RPA ring part 4y + 2y², the γαα part 4(z−y)(1+2y) and the γγ part 4(z−y)². -/
theorem fourth_cumulant_splits_into_ring_and_hyperpolarisability_terms (yy zz : ℝ) (hyy : 0 < yy) (hzz : 0 < zz) :
    (1 + 2 * zz) ^ 2 - 1 - 2 * yy ^ 2 = 4 * yy + 2 * yy ^ 2 + 4 * (zz - yy) * (1 + 2 * yy) + 4 * (zz - yy) ^ 2 := by
  ring

/-- For η > −2, the γαα contribution 8η(3+η)/((2+η)(4+η)) and the γγ contribution −2η²/((2+η)(4+η)) to the fourth-order energy add to 6η/(2+η), all in units of Ωu⁴/128. -/
theorem sum_of_hyperpolarisability_contributions (wr et : ℝ) (hwr : 0 < wr) (hne : (2 + et) * (4 + et) ≠ 0) (hne1 : 2 + et ≠ 0)
    (eet : et = wr - 2) :
    8 * et * (3 + et) / ((2 + et) * (4 + et)) - 2 * et ^ 2 / ((2 + et) * (4 + et)) = 6 * et / (2 + et) := by
  subst eet
  grind

/-- For η > −2, the RPA ring contribution −5 and the hyperpolarisability contribution 6η/(2+η) add to (η−10)/(η+2), all in units of Ωu⁴/128. -/
theorem sum_of_ring_and_hyperpolarisability_contributions (wr et : ℝ) (hwr : 0 < wr) (hne : 2 + et ≠ 0) (hne1 : et + 2 ≠ 0) (eet : et = wr - 2) :
    (-5) + 6 * et / (2 + et) = (et - 10) / (et + 2) := by
  subst eet
  field_simp
  ring

/-- For η > −2, the fourth-order energy expression (Ω(αt)⁴/128)(η−10)/(η+2) equals −(t⁴/128)(5α⁴Ω + γα²Ω²), with γ = −6ηα²/((2+η)Ω). -/
theorem fourth_order_energy_in_terms_of_hyperpolarisability (Om al tt wr et : ℝ) (hOm : 0 < Om) (hal : 0 < al) (htt : 0 < tt) (hwr : 0 < wr)
    (hne : et + 2 ≠ 0) (hne1 : 2 + et ≠ 0) (eet : et = wr - 2) :
    Om * (al * tt) ^ 4 / 128 * (et - 10) / (et + 2) = (-tt ^ 4) / 128 * (5 * al ^ 4 * Om + (-6) * et / (2 + et) * al ^ 2 / Om * al ^ 2 * Om ^ 2) := by
  subst eet
  field_simp
  ring

/-- With coupling matrix element g = uΩ/2 and ε₂ = (2+η)Ω > 0, the fourth-order Rayleigh–Schrödinger expression (g⁴/(2Ω)²)[1/(2Ω) − 4/ε₂ − 4/(2ε₂)] equals the result (Ωu⁴/128)(η−10)/(η+2) of the cumulant expansion. -/
theorem rayleigh_schrodinger_expression_matches_cumulant_result (Om wr uu et : ℝ) (hOm : 0 < Om) (hwr : 0 < wr) (huu : 0 < uu) (hne : et + 2 ≠ 0)
    (eet : et = wr - 2) :
    (uu * Om / 2) ^ 4 / (2 * Om) ^ 2 * (1 / (2 * Om) - 4 / (wr * Om) - 4 / (2 * wr * Om)) = Om * uu ^ 4 / 128 * (et - 10) / (et + 2) := by
  subst eet
  field_simp
  ring

end TheRDispersionEnergyOfTwo
